import Mathlib

/-!
# Flopping-mode EDSR in a double dot: the Rabi frequency from two virtual paths

An electron in a double dot (spacing d, equal on-site energies) is driven by an axial electric field of amplitude E₀. A magnet adds transverse fields ±b at the dots. Here ts is the tunnel coupling, es the Zeeman splitting, ws = eE₀d twice the drive amplitude F, and bs = gμ_B·b twice the spin-position coupling ls. The premises are 0 < es < 2·ts and ls, F ≪ 2·ts−es.

On resonance, in the rotating-wave approximation, the Rabi frequency obeys h·f_R = F|M|, where M is the matrix element of the dot label τ_z (values ±1) between the two lowest undriven states. To first order in ls, two virtual paths contribute to M: −ls/(2·ts−es) from mixing of the upper state and −ls/(2·ts+es) from mixing of the ground state. Omitting the second gives a wrong Rabi frequency. The theorems verify the algebra that follows from these amplitudes.
-/

open Real

namespace FloppingModeEdsrInADouble

/-- The drive amplitude ws/2 times the magnitude (bs/2)/(2·ts − es) of the upper-state path alone equals ws·bs/(4(2·ts − es)). This is the wrong expression for h·f_R, which leaves the ground state unmixed. -/
theorem wrong_single_path_rabi_energy (ts es ws bs : ℝ) (hts : 0 < ts) (hes : 0 < es) (hws : 0 < ws) (hbs : 0 < bs)
    (hne : 2 * ts - es ≠ 0) (hne1 : 4 * (2 * ts - es) ≠ 0) :
    ws / 2 * (bs / 2) / (2 * ts - es) = ws * bs / (4 * (2 * ts - es)) := by
  field_simp
  ring

/-- The two path amplitudes −ls/(2·ts − es) and −ls/(2·ts + es) that make up M add to −4·ts·ls/(4·ts² − es²). -/
theorem sum_of_two_virtual_path_amplitudes (ts es ls : ℝ) (hts : 0 < ts) (hes : 0 < es) (hls : 0 < ls) (hne : 2 * ts - es ≠ 0)
    (hne1 : 4 * ts ^ 2 - es ^ 2 ≠ 0) :
    (-ls) / (2 * ts - es) - ls / (2 * ts + es) = (-4) * ts * ls / (4 * ts ^ 2 - es ^ 2) := by
  grind

/-- The drive amplitude ws/2 times the summed magnitudes of both paths equals ts·ws·bs/(4·ts² − es²), the corrected expression for h·f_R. -/
theorem two_path_rabi_energy (ts es ws bs : ℝ) (hts : 0 < ts) (hes : 0 < es) (hws : 0 < ws) (hbs : 0 < bs)
    (hne : 2 * ts - es ≠ 0) (hne1 : 4 * ts ^ 2 - es ^ 2 ≠ 0) :
    ws / 2 * (bs / 2 / (2 * ts - es) + bs / 2 / (2 * ts + es)) = ts * ws * bs / (4 * ts ^ 2 - es ^ 2) := by
  grind

/-- The wrong single-path expression for h·f_R divided by the two-path expression equals (2·ts + es)/(4·ts), independent of the drive strength ws and the magnet strength bs. -/
theorem ratio_of_single_path_to_two_path_rabi_frequency (ts es ws bs : ℝ) (hts : 0 < ts) (hes : 0 < es) (hws : 0 < ws) (hbs : 0 < bs)
    (hne : ts * ws * bs / (4 * ts ^ 2 - es ^ 2) ≠ 0) (hne1 : 4 * (2 * ts - es) ≠ 0)
    (hne2 : 4 * ts ^ 2 - es ^ 2 ≠ 0) :
    ws * bs / (4 * (2 * ts - es)) / (ts * ws * bs / (4 * ts ^ 2 - es ^ 2)) = (2 * ts + es) / (4 * ts) := by
  grind

end FloppingModeEdsrInADouble
